import Mathlib

/-!
# Action and phases of classical orbits in the Herman–Kluk propagator: harmonic and Morse oscillators

The Herman–Kluk propagator sums over classical trajectories, each weighted by a prefactor and exp(iS/ħ), where S is the action.

For the harmonic oscillator, ms is the mass, w the angular frequency, q and p the initial position and momentum, and qo and po their values at time t.

For the Morse oscillator with harmonic frequency ω₀ and well depth D, ch is the anharmonicity χ = ħω₀/(4D) and tau is the scaled time ω₀t. An orbit with action variable ħν has energy ħω₀(ν − χν²) and frequency ω₀(1 − 2χν). The orbit completing k periods in time t has ν = nuk. Its phase phik is S/ħ − πk, where S/ħ = 2πk·nuk − tau·(nuk − ch·nuk²) and −πk represents the prefactor's sign (−1)ᵏ. The expressions for qo, po, nuk and phik are premises; k is treated as a positive real number.
-/

open Real

namespace ActionAndPhasesOfClassicalOrbits

/-- Along a harmonic oscillator trajectory, the time derivative of (po·qo − p·q)/2 equals the Lagrangian po²/(2·ms) − ms·w²·qo²/2. -/
theorem harmonic_action_derivative_eq_lagrangian (q p t w ms po qo : ℝ) (ht : 0 < t) (hw : 0 < w) (hms : 0 < ms)
    (epo : po = p * cos (w * t) - ms * w * q * sin (w * t))
    (eqo : qo = q * cos (w * t) + p * sin (w * t) / (ms * w)) :
    deriv (fun t ↦ ((p * cos (w * t) - ms * w * q * sin (w * t)) * (q * cos (w * t) + p * sin (w * t) / (ms * w)) - p * q) / 2) t = po ^ 2 / (2 * ms) - ms * w ^ 2 * qo ^ 2 / 2 := by
  subst eqo epo
  have hder : HasDerivAt (fun t ↦ ((p * cos (w * t) - ms * w * q * sin (w * t)) * (q * cos (w * t) + p * sin (w * t) / (ms * w)) - p * q) / 2) _ t :=
    ((((((hasDerivAt_id' _).const_mul w).cos.const_mul p).fun_sub (((hasDerivAt_id' _).const_mul w).sin.const_mul (ms * w * q))).fun_mul ((((hasDerivAt_id' _).const_mul w).cos.const_mul q).fun_add ((((hasDerivAt_id' _).const_mul w).sin.const_mul p).div_const (ms * w)))).sub_const (p * q)).div_const 2
  rw [hder.deriv]
  field_simp
  ring

/-- For the Morse orbit that completes k periods in the scaled time tau, with nuk = (tau − 2πk)/(2·ch·tau), the phase is phik = −πk − (tau − 2πk)²/(4·ch·tau). -/
theorem morse_returning_orbit_phase (k ch tau nuk phik : ℝ) (hk : 0 < k) (hch : 0 < ch) (htau : 0 < tau)
    (enuk : nuk = (tau - 2 * π * k) / (2 * ch * tau))
    (ephik : phik = 2 * π * k * nuk - tau * (nuk - ch * nuk ^ 2) - π * k) :
    phik = (-π) * k - (tau - 2 * π * k) ^ 2 / (4 * ch * tau) := by
  subst ephik enuk
  field_simp
  ring

/-- At the scaled revival time tau = π/ch, the phase of the Morse orbit that completes k periods equals −π/(4·ch²) + πk/ch − πk(k + 1). -/
theorem morse_returning_orbit_phase_at_revival_time (k ch : ℝ) (hk : 0 < k) (hch : 0 < ch) :
    2 * π * k * ((π / ch - 2 * π * k) / (2 * ch * (π / ch))) - π / ch * ((π / ch - 2 * π * k) / (2 * ch * (π / ch)) - ch * ((π / ch - 2 * π * k) / (2 * ch * (π / ch))) ^ 2) - π * k = (-π) / (4 * ch ^ 2) + π * k / ch - π * k * (k + 1) := by
  field_simp
  ring

end ActionAndPhasesOfClassicalOrbits
